import Mathlib

/-!
# Algebraic steps towards the Lieb–Narnhofer bound for point ions in a uniform background

Point ions of charge Ze and number density n sit in a rigid, uniform, neutralising background. Let q² = Z²e²/(4πε₀), and define the ion-sphere radius a by 4πna³/3 = 1, so n = 3/(4π) when a = 1. To bound the Coulomb energy from below, each ion is smeared uniformly over a ball of radius Rb; s = Rb/a. At distance x from its centre, a unit point charge has potential 1/x, and a unit-charge ball has potential (3Rb² − x²)/(2Rb³) for x ≤ Rb. In units of q²/a, each ball has self-energy 3/(5s), and smearing weakens the attraction to the background by at most (2π/5)(3/(4π))s² per ion. The energy per ion is at least minus the sum of these two terms. These physical results are taken as premises; the theorems verify algebraic steps, with x, Rb and s positive.
-/

open Real

namespace AlgebraicStepsTowardsTheLiebNarnhofer

/-- The potential 1/x of a unit point charge minus the interior potential (3Rb² − x²)/(2Rb³) of a uniform unit-charge ball equals (Rb − x)²(2Rb + x)/(2Rb³x). -/
theorem point_minus_ball_potential_factored (x Rb : ℝ) (hx : 0 < x) (hRb : 0 < Rb) :
    1 / x - (3 * Rb ^ 2 - x ^ 2) / (2 * Rb ^ 3) = (Rb - x) ^ 2 * (2 * Rb + x) / (2 * Rb ^ 3 * x) := by
  field_simp
  ring

/-- In ion-sphere units, the upper bound (2π/5)(3/(4π))s² on the background attraction lost per ion through smearing equals 3s²/10. -/
theorem smearing_term_in_ion_sphere_units (s : ℝ) (hs : 0 < s) :
    2 * π / 5 * (3 / (4 * π)) * s ^ 2 = 3 * s ^ 2 / 10 := by
  field_simp
  ring

/-- For every smearing radius s > 0 in units of a, the expression −3/(5s) − 3s²/10 for the lower bound on the energy per ion equals −9/10 − 3(s − 1)²(s + 2)/(10s). -/
theorem energy_bound_eq_neg_nine_tenths_minus_remainder (s : ℝ) (hs : 0 < s) :
    (-3) / (5 * s) - 3 * s ^ 2 / 10 = (-9) / 10 - 3 * (s - 1) ^ 2 * (s + 2) / (10 * s) := by
  field_simp
  ring

end AlgebraicStepsTowardsTheLiebNarnhofer
